import Mathlib

/-!
# Dropping or Sampling a Breakdown Test of Silicon Diodes

A production test of silicon diodes finds those whose breakdown voltage lies below a limit. The test is either dropped or kept for a random sample only. All shipped diodes pass all other tests, and x is the probability that a diode which passes all other tests fails the breakdown test. Among the diodes that pass all other tests, y is the defective share of those that also pass the breakdown test, and w is the defective share of those that fail it. With sampling, a is the fraction of the diodes passing all other tests that still gets the breakdown test, and the fails found are removed. The ratio of the expected numbers of shipped breakdown fails and shipped diodes is then (1 − a)x/(1 − ax).
-/

open Real

namespace DroppingOrSamplingABreakdownTest

/-- The defective share of the shipped diodes without the breakdown test, (1 − x)y + xw, minus the share y with the test equals x(w − y). -/
theorem escape_rate_change_on_dropping_test (x y w : ℝ) (hx : 0 < x) (hy : 0 < y) (hw : 0 < w) :
    (1 - x) * y + x * w - y = x * (w - y) := by
  ring

/-- When a fraction a of the diodes still gets the breakdown test, the ratio of shipped breakdown fails to shipped diodes has the derivative (1 − a)/(1 − ax)² with respect to the fail probability x. -/
theorem deriv_shipped_fail_ratio_under_sampling (x a : ℝ) (hx : 0 < x) (ha : 0 < a) (hne : 1 - a * x ≠ 0) (hne1 : (1 - a * x) ^ 2 ≠ 0) :
    deriv (fun x ↦ (1 - a) * x / (1 - a * x)) x = (1 - a) / (1 - a * x) ^ 2 := by
  have hder : HasDerivAt (fun x ↦ (1 - a) * x / (1 - a * x)) _ x :=
    ((hasDerivAt_id' _).const_mul (1 - a)).fun_div (((hasDerivAt_id' _).const_mul a).const_sub 1) hne
  rw [hder.deriv]
  ring

end DroppingOrSamplingABreakdownTest
